import Mathlib

/-!
# Overlap derivative and augmentation force in a two-plane-wave model

An assumed model of the water-dimer stretch puts two ions on a ring of length L: one clamped at 0, with local potential −ws·cos(2Gs·x), and one mobile at R. Here Gs = 2π/L, y = Gs·R and th = 2y. An orbital ψ has coefficients ca, cb in the fixed basis √(2/L)·cos(Gs·x), √(2/L)·sin(Gs·x), and aF, bF in the co-moving basis χc = √(2/L)·cos(ξ), χs = √(2/L)·sin(ξ), where ξ = Gs·x−y; BF = 2·aF·bF. The mobile ion carries the projector χc and the augmentation function (qs+ets·cos(2ξ))/L. A parameter sg fixes qs = sg²−1, ets = −(sg−1)² and ks = 1/sg. The overlap operator S gives ⟨ψ|S|ψ⟩ = sg²·aF²+bF². In the four-electron state, ks·χc and χs are doubly occupied, and the force from translating the augmentation function is taken as given: F_Q = −2·Gs·ets·ks²·ws·sin(th).
-/

open Real

namespace OverlapDerivativeAndAugmentationForceIn

/-- At fixed ca and cb, the derivative of the overlap sg²·aF² + bF² with respect to the ion position R, written as Gs times its derivative with respect to y, equals Gs·qs·BF. -/
theorem overlap_derivative_at_fixed_orbital (sg Gs ca cb y aF bF BF qs : ℝ) (hsg : 0 < sg) (hGs : 0 < Gs)
    (eaF : aF = ca * cos y + cb * sin y) (ebF : bF = cb * cos y - ca * sin y)
    (eBF : BF = 2 * aF * bF) (eqs : qs = sg ^ 2 - 1) :
    Gs * deriv (fun y ↦ sg ^ 2 * (ca * cos y + cb * sin y) ^ 2 + (cb * cos y - ca * sin y) ^ 2) y = Gs * qs * BF := by
  subst eqs eBF ebF eaF
  have hder : HasDerivAt (fun y ↦ sg ^ 2 * (ca * cos y + cb * sin y) ^ 2 + (cb * cos y - ca * sin y) ^ 2) _ y :=
    (((((hasDerivAt_id' _).cos.const_mul ca).fun_add ((hasDerivAt_id' _).sin.const_mul cb)).fun_pow 2).const_mul (sg ^ 2)).fun_add ((((hasDerivAt_id' _).cos.const_mul cb).fun_sub ((hasDerivAt_id' _).sin.const_mul ca)).fun_pow 2)
  rw [hder.deriv]
  ring

/-- With ets = −(sg − 1)² and ks = 1/sg, the expression −2·Gs·ets·ks²·ws·sin(th) for the augmentation force in the four-electron state equals 2·Gs·ws·(1 − ks)²·sin(th). -/
theorem four_electron_augmentation_force_closed_form (sg ws Gs th ets ks : ℝ) (hsg : 0 < sg) (hws : 0 < ws) (hGs : 0 < Gs)
    (eets : ets = -(sg - 1) ^ 2) (eks : ks = 1 / sg) :
    (-2) * Gs * ets * ks ^ 2 * ws * sin th = 2 * Gs * ws * (1 - ks) ^ 2 * sin th := by
  subst eks eets
  field_simp

end OverlapDerivativeAndAugmentationForceIn
